import Mathlib

/-!
# Bond polarity and piezoelectric charge in the bond-orbital model of zinc blende

In the bond-orbital model of a zinc blende crystal, each bond holds two electrons and joins a cation hybrid of energy V3 to an anion hybrid of energy −V3 through the coupling −V2. V3 is fixed, and V2 varies as the inverse square of the bond length. Eb = √(V2² + V3²) is half the splitting of the two bond levels, ps = V3/Eb is the polarity, and As = ps(1 − ps²). The variable sc is the bond length divided by its unstrained value.

Z is the number of valence electrons of the cation. Zs is the static ion charge and Ts the transverse charge, both in units of the elementary charge e. The Kleinman parameter zt sets the shift zt·a·γ/4 of the cation sublattice relative to the anions under an engineering shear γ, where a is the lattice constant.
-/

open Real

namespace BondPolarityAndPiezoelectricChargeIn

/-- The derivative of the bond polarity with respect to the relative bond length sc, taken at the unstrained length sc = 1, is 2·As. -/
theorem deriv_polarity_wrt_relative_bond_length (V2 V3 Eb ps As : ℝ) (hV2 : 0 < V2) (hV3 : 0 < V3) (eEb : Eb = √(V2 ^ 2 + V3 ^ 2))
    (eps : ps = V3 / Eb) (eAs : As = ps * (1 - ps ^ 2)) :
    deriv (fun sc ↦ V3 / √((V2 / sc ^ 2) ^ 2 + V3 ^ 2)) 1 = 2 * As := by
  subst eAs eps eEb
  have hder : HasDerivAt (fun sc ↦ V3 / √((V2 / sc ^ 2) ^ 2 + V3 ^ 2)) _ 1 :=
    (hasDerivAt_const _ V3).fun_div (((((hasDerivAt_const _ V2).fun_div ((hasDerivAt_id' _).fun_pow 2) (by positivity)).fun_pow 2).add_const (V3 ^ 2)).sqrt (by positivity)) (by positivity)
  rw [hder.deriv]
  field_simp
  rw [Real.sq_sqrt (by positivity)]
  ring

/-- Two expressions for the piezoelectric constant e₁₄ in units of e/a² are equal: zt·Ts − 8·As/3, written with the transverse charge, and zt times the piezoelectric charge Zs − 8·As·(1 − zt)/(3·zt), written with the static charge. -/
theorem piezoelectric_constant_transverse_form_eq_static_form (V2 V3 Z zt Eb ps As Zs Ts : ℝ) (hV2 : 0 < V2) (hV3 : 0 < V3) (hZ : 0 < Z) (hzt : 0 < zt)
    (eEb : Eb = √(V2 ^ 2 + V3 ^ 2)) (eps : ps = V3 / Eb) (eAs : As = ps * (1 - ps ^ 2))
    (eZs : Zs = Z - 4 + 4 * ps) (eTs : Ts = Zs + 8 * As / 3) :
    zt * Ts - 8 * As / 3 = zt * (Zs - 8 * As * (1 - zt) / (3 * zt)) := by
  subst eTs eZs eAs eps eEb
  field_simp
  ring

end BondPolarityAndPiezoelectricChargeIn
